import Mathlib

/-!
# Van der Pauw measurement: a half-plane identity and a rectangle's edge current

A uniform, isotropic ohmic sheet with sheet resistance Rₛ has an insulating rim with point contacts A, B, C, D. Its potential u gives the current per unit width −∇u/Rₛ. Define R₁ = (u(D) − u(C))/I for current I from A to B, and R₂ = (u(A) − u(D))/I for current I from B to C.

In the first theorem the sheet is a half-plane with contacts at a < b < c < d, and x = d − a, p = b − a, q = c − b. The half-plane potentials, taken as given, make the two fractions exp(−πR₁/Rₛ) and exp(−πR₂/Rₛ), respectively.

In the second theorem the sheet is a rectangle with coordinates 0 ≤ x ≤ p, 0 ≤ y ≤ q. Current enters at A = (0, q) and leaves at B = (0, 0). The differentiated expression is mode k of u/(IRₛ), whose series runs over odd positive k.
-/

open Real

namespace VanDerPauwMeasurementAHalf

/-- For positive contact distances x, p, q and a nonzero denominator, the two fractions that represent exp(−πR₁/Rₛ) and exp(−πR₂/Rₛ) on the half-plane add up to one. -/
theorem half_plane_contact_fractions_sum_to_one (x p q : ℝ) (hx : 0 < x) (hp : 0 < p) (hq : 0 < q) (hne : (x - p) * (p + q) ≠ 0) :
    x * q / ((x - p) * (p + q)) + (x - p - q) * p / ((x - p) * (p + q)) = 1 := by
  grind

/-- For positive y, p, q and k, minus the x-derivative of mode k of u/(IRₛ) at the edge x = 0 equals −4 cos(kπy/q)/q. This is the mode's current per unit width in the x direction at that edge, divided by I. -/
theorem rectangle_mode_current_density_at_edge (y p q k : ℝ) (hy : 0 < y) (hp : 0 < p) (hq : 0 < q) (hk : 0 < k) :
    -deriv (fun x ↦ (-4) * cosh (k * π * (p - x) / q) * cos (k * π * y / q) / (π * k * sinh (k * π * p / q))) 0 = (-4) * cos (k * π * y / q) / q := by
  have hder : HasDerivAt (fun x ↦ (-4) * cosh (k * π * (p - x) / q) * cos (k * π * y / q) / (π * k * sinh (k * π * p / q))) _ 0 :=
    ((((((hasDerivAt_id' _).const_sub p).const_mul (k * π)).div_const q).cosh.const_mul (-4)).mul_const (cos (k * π * y / q))).div_const (π * k * sinh (k * π * p / q))
  rw [hder.deriv]
  field_simp
  ring

end VanDerPauwMeasurementAHalf
